import Mathlib

/-!
# Trench worn into a polishing pad by a stalled, co-rotating conditioner disc

A conditioner disc of radius aa presses uniformly on a polishing pad, its centre fixed at distance cc > aa from the pad centre. Both turn in the same sense at the same angular speed, and wear is proportional to pressure times sliding speed. A pad point at distance rr from the pad centre is under the disc when the cosine of its polar angle, measured from the direction of the disc centre, exceeds q = (rr² + cc² − aa²)/(2·rr·cc). Alternatively, the wear is summed over abrasive grits at distance ss from the disc centre. This leads to the integral of ss/√D over ss, where D = 4·cc²·ss² − (rr² − cc² − ss²)², evaluated by substituting u = (rr² + cc² − ss²)/(2·rr·cc). The theorems are algebra and calculus steps of this derivation and assume only that the lengths are positive.
-/

open Real

namespace TrenchWornIntoAPolishingPad

/-- The contact threshold q satisfies 1 − q = (aa² − (rr − cc)²)/(2·rr·cc). -/
theorem one_sub_contact_threshold (rr cc aa : ℝ) (hrr : 0 < rr) (hcc : 0 < cc) (haa : 0 < aa) :
    1 - (rr ^ 2 + cc ^ 2 - aa ^ 2) / (2 * rr * cc) = (aa ^ 2 - (rr - cc) ^ 2) / (2 * rr * cc) := by
  field_simp
  ring

/-- The contact threshold q satisfies 1 + q = ((rr + cc)² − aa²)/(2·rr·cc). -/
theorem one_add_contact_threshold (rr cc aa : ℝ) (hrr : 0 < rr) (hcc : 0 < cc) (haa : 0 < aa) :
    1 + (rr ^ 2 + cc ^ 2 - aa ^ 2) / (2 * rr * cc) = ((rr + cc) ^ 2 - aa ^ 2) / (2 * rr * cc) := by
  field_simp
  ring

/-- The radicand D of the integral over grits expands to 2·rr²·cc² + 2·cc²·ss² + 2·ss²·rr² − rr⁴ − cc⁴ − ss⁴, which is symmetric in the three lengths. -/
theorem groove_radicand_symmetric_expansion (rr cc ss : ℝ) (hrr : 0 < rr) (hcc : 0 < cc) (hss : 0 < ss) :
    4 * cc ^ 2 * ss ^ 2 - (rr ^ 2 - cc ^ 2 - ss ^ 2) ^ 2 = 2 * rr ^ 2 * cc ^ 2 + 2 * cc ^ 2 * ss ^ 2 + 2 * ss ^ 2 * rr ^ 2 - rr ^ 4 - cc ^ 4 - ss ^ 4 := by
  ring

/-- The radicand D equals 4·rr²·cc² − (rr² + cc² − ss²)², in which the grit's distance ss from the disc centre appears only once. -/
theorem groove_radicand_regrouped (rr cc ss : ℝ) (hrr : 0 < rr) (hcc : 0 < cc) (hss : 0 < ss) :
    4 * cc ^ 2 * ss ^ 2 - (rr ^ 2 - cc ^ 2 - ss ^ 2) ^ 2 = 4 * rr ^ 2 * cc ^ 2 - (rr ^ 2 + cc ^ 2 - ss ^ 2) ^ 2 := by
  ring

/-- The radicand D is the product of ss² − (rr − cc)² and (rr + cc)² − ss². -/
theorem groove_radicand_factorization (rr cc ss : ℝ) (hrr : 0 < rr) (hcc : 0 < cc) (hss : 0 < ss) :
    4 * cc ^ 2 * ss ^ 2 - (rr ^ 2 - cc ^ 2 - ss ^ 2) ^ 2 = (ss ^ 2 - (rr - cc) ^ 2) * ((rr + cc) ^ 2 - ss ^ 2) := by
  ring

/-- At fixed rr and cc, the substitution variable u satisfies −rr·cc·du/dss = ss. -/
theorem groove_substitution_derivative (rr cc ss : ℝ) (hrr : 0 < rr) (hcc : 0 < cc) (hss : 0 < ss) :
    (-rr) * cc * deriv (fun ss ↦ (rr ^ 2 + cc ^ 2 - ss ^ 2) / (2 * rr * cc)) ss = ss := by
  have hder : HasDerivAt (fun ss ↦ (rr ^ 2 + cc ^ 2 - ss ^ 2) / (2 * rr * cc)) _ ss :=
    (((hasDerivAt_id' _).fun_pow 2).const_sub (rr ^ 2 + cc ^ 2)).div_const (2 * rr * cc)
  rw [hder.deriv]
  field_simp
  ring

/-- At fixed cc and aa, the derivative of the contact threshold q with respect to the distance rr from the pad centre is (rr² − (cc² − aa²))/(2·rr²·cc). -/
theorem contact_threshold_radial_derivative (rr cc aa : ℝ) (hrr : 0 < rr) (hcc : 0 < cc) (haa : 0 < aa) :
    deriv (fun rr ↦ (rr ^ 2 + cc ^ 2 - aa ^ 2) / (2 * rr * cc)) rr = (rr ^ 2 - (cc ^ 2 - aa ^ 2)) / (2 * rr ^ 2 * cc) := by
  have hder : HasDerivAt (fun rr ↦ (rr ^ 2 + cc ^ 2 - aa ^ 2) / (2 * rr * cc)) _ rr :=
    ((((hasDerivAt_id' _).fun_pow 2).add_const (cc ^ 2)).sub_const (aa ^ 2)).fun_div (((hasDerivAt_id' _).const_mul 2).mul_const cc) (by positivity)
  rw [hder.deriv]
  field_simp
  ring

end TrenchWornIntoAPolishingPad
